import Mathlib

/-!
# Composition of a silicon oxynitride film from the oxidant-to-ammonia ratio

A film SiO_xN_y grows from silane, nitrous oxide and ammonia. Silicon arrives at constant flux Js, each atom opening four valences; oxygen closes two, nitrogen three. With areal density n of open valences (nt at time t), oxygen and nitrogen are incorporated at rates a·n and b·n, where a = k_O·P(N₂O) and b = k_N·P(NH₃) are rate constants times surface partial pressures; lam = 2a+3b. The incorporated O:N ratio is r = a/b = x/y. The finished film has only Si–O and Si–N bonds, so 2x+3y = 4, giving x = 4r/(2r+3), written xr, and y = 4/(2r+3). Both rate constants follow Arrhenius laws with constant prefactors, so s = k_O/k_N obeys ln(s(th)/s(th0)) = −G·(1/th−1/th0). Here th is the temperature, th0 a reference temperature, and G = (E_O−E_N)/k_B the activation energy difference over Boltzmann's constant.
-/

open Real

namespace CompositionOfASiliconOxynitrideFilm

/-- The density of open valences n(t) = (4·Js/lam)·(1 − exp(−lam·t)) satisfies the balance dn/dt = 4·Js − 2a·n − 3b·n for t > 0. -/
theorem open_valence_density_solves_rate_equation (a b Js t lam nt : ℝ) (ha : 0 < a) (hb : 0 < b) (hJs : 0 < Js) (ht : 0 < t)
    (elam : lam = 2 * a + 3 * b) (ent : nt = 4 * Js / lam * (1 - exp ((-lam) * t))) :
    deriv (fun t ↦ 4 * Js / (2 * a + 3 * b) * (1 - exp ((-(2 * a + 3 * b)) * t))) t = 4 * Js - 2 * a * nt - 3 * b * nt := by
  subst ent elam
  have hder : HasDerivAt (fun t ↦ 4 * Js / (2 * a + 3 * b) * (1 - exp ((-(2 * a + 3 * b)) * t))) _ t :=
    (((hasDerivAt_id' _).const_mul (-(2 * a + 3 * b))).exp.const_sub 1).const_mul (4 * Js / (2 * a + 3 * b))
  rw [hder.deriv]
  field_simp
  ring

/-- For the oxygen content x = 4r/(2r+3), the ratio x/(2 − x) of Si–O to Si–N bonds equals 2r/3. -/
theorem bond_share_ratio_eq_two_thirds_incorporated_ratio (r xr : ℝ) (hr : 0 < r) (hne : 2 - xr ≠ 0) (exr : xr = 4 * r / (2 * r + 3)) :
    xr / (2 - xr) = 2 * r / 3 := by
  subst exr
  field_simp
  ring

/-- The sensitivity of the oxygen content to the logarithm of the incorporated O:N ratio, r·dx/dr, equals x·(1 − x/2). -/
theorem oxygen_content_sensitivity_to_log_ratio (r xr : ℝ) (hr : 0 < r) (exr : xr = 4 * r / (2 * r + 3)) :
    r * deriv (fun r ↦ 4 * r / (2 * r + 3)) r = xr * (1 - xr / 2) := by
  subst exr
  have hder : HasDerivAt (fun r ↦ 4 * r / (2 * r + 3)) _ r :=
    ((hasDerivAt_id' _).const_mul 4).fun_div (((hasDerivAt_id' _).const_mul 2).add_const 3) (by positivity)
  rw [hder.deriv]
  field_simp
  ring

/-- The sensitivity of the nitrogen content to the logarithm of the incorporated O:N ratio, r·dy/dr, equals −(2/3)·x·(1 − x/2), where x is the oxygen content. -/
theorem nitrogen_content_sensitivity_to_log_ratio (r xr : ℝ) (hr : 0 < r) (exr : xr = 4 * r / (2 * r + 3)) :
    r * deriv (fun r ↦ 4 / (2 * r + 3)) r = (-2) / 3 * xr * (1 - xr / 2) := by
  subst exr
  have hder : HasDerivAt (fun r ↦ 4 / (2 * r + 3)) _ r :=
    (hasDerivAt_const _ 4).fun_div (((hasDerivAt_id' _).const_mul 2).add_const 3) (by positivity)
  rw [hder.deriv]
  field_simp
  ring

/-- For G > 0 and positive temperatures, the Arrhenius exponent −G·(1/th − 1/th0), which is ln(s(th)/s(th0)), has the derivative G/th² with respect to the temperature th. -/
theorem temperature_derivative_of_log_rate_constant_ratio (G th th0 : ℝ) (hG : 0 < G) (hth : 0 < th) (hth0 : 0 < th0) :
    deriv (fun th ↦ (-G) * (1 / th - 1 / th0)) th = G / th ^ 2 := by
  have hder : HasDerivAt (fun th ↦ (-G) * (1 / th - 1 / th0)) _ th :=
    (((hasDerivAt_const _ 1).fun_div (hasDerivAt_id' _) (by positivity)).sub_const (1 / th0)).const_mul (-G)
  rw [hder.deriv]
  ring

end CompositionOfASiliconOxynitrideFilm
